import Mathlib

/-!
# Steady flow through a trap level in two-step tunnelling

An electron crosses the depletion barrier of a metal–semiconductor contact in two sequential elastic hops, through a single non-degenerate trap level described by its mean occupation. The symbol ra is the exchange rate between metal and trap, and rb is the exchange rate between trap and semiconductor bulk. The occupations of metal and bulk states at the trap's energy are fa and fb. All four are taken as positive. The premise is a rate equation: a trap with occupation f receives the net flow ra·(fa − f) from the metal and rb·(fb − f) from the bulk, and df/dt, with t the time, is their sum. In both theorems the trap occupation is fo = (ra·fa + rb·fb)/(ra + rb), the rate-weighted mean of the two occupations. The theorems are algebraic steps in this model.
-/

open Real

namespace SteadyFlowThroughATrapLevel

/-- When the trap occupation is the rate-weighted mean of the metal and bulk occupations, the net flows into the trap from the metal and from the bulk sum to zero. -/
theorem net_flow_into_trap_vanishes_at_weighted_mean_occupation (ra rb fa fb fo : ℝ) (hra : 0 < ra) (hrb : 0 < rb) (hfa : 0 < fa) (hfb : 0 < fb)
    (efo : fo = (ra * fa + rb * fb) / (ra + rb)) :
    ra * (fa - fo) + rb * (fb - fo) = 0 := by
  subst efo
  field_simp
  ring

/-- At this steady occupation, the net flow from the metal into the trap equals the series rate ra·rb/(ra + rb) times the difference fa − fb between the metal and bulk occupations. -/
theorem steady_flow_eq_series_rate_mul_occupation_difference (ra rb fa fb fo : ℝ) (hra : 0 < ra) (hrb : 0 < rb) (hfa : 0 < fa) (hfb : 0 < fb)
    (efo : fo = (ra * fa + rb * fb) / (ra + rb)) :
    ra * (fa - fo) = ra * rb / (ra + rb) * (fa - fb) := by
  subst efo
  field_simp
  ring

end SteadyFlowThroughATrapLevel
